import Mathlib

/-!
# HF on zirconium dioxide: self-limiting fluorination versus spontaneous etching

Two model reactions compete: self-limiting fluorination (SL), ZrO₂ + 2 HF → ZrOF₂ + H₂O, and spontaneous etching (SE), ZrO₂ + 4 HF → ZrF₄ + 2 H₂O. Oxide and oxyfluoride have unit activity. The gases are ideal, with fixed partial pressures pa (HF), pw (H₂O) and pz (ZrF₄); ps is the standard pressure, and q is the ratio of reaction quotients, SE over SL.

Differences are SE minus SL, per mole of Zr. At the reference temperature tr, the standard reaction enthalpy difference is hh and the standard reaction entropy difference is s; sg = s − R ln q, with R the gas constant. The standard reaction heat capacity difference cc is assumed constant. At temperature t, the reaction Gibbs energy difference is then D = hh − sg·t − cc·φ(t), where φ(t) = t ln(t/tr) − t + tr. Self-limitation is called favoured where D > 0.
-/

open Real

namespace HfOnZirconiumDioxideSelfLimiting

/-- For positive pressures, the reaction quotient of spontaneous etching divided by that of self-limiting fluorination equals pz·pw/pa²; the standard pressure cancels. -/
theorem reaction_quotient_ratio_etch_over_self_limiting (pa pw pz ps : ℝ) (hpa : 0 < pa) (hpw : 0 < pw) (hpz : 0 < pz) (hps : 0 < ps) :
    pz / ps * (pw / ps) ^ 2 / (pa / ps) ^ 4 / (pw / ps / (pa / ps) ^ 2) = pz * pw / pa ^ 2 := by
  field_simp

/-- For positive t and tr, the function φ(t) = t ln(t/tr) − t + tr in the heat capacity correction has the temperature derivative ln(t/tr). -/
theorem heat_capacity_function_temperature_derivative (t tr : ℝ) (ht : 0 < t) (htr : 0 < tr) :
    deriv (fun t ↦ t * log (t / tr) - t + tr) t = log (t / tr) := by
  have hder : HasDerivAt (fun t ↦ t * log (t / tr) - t + tr) _ t :=
    (((hasDerivAt_id' _).fun_mul (((hasDerivAt_id' _).div_const tr).log (by positivity))).fun_sub (hasDerivAt_id' _)).add_const tr
  rw [hder.deriv]
  field_simp
  ring

/-- For positive t, tr, hh and sg, the Gibbs energy difference D = hh − sg·t − cc·φ(t) between etching and self-limiting fluorination has the temperature derivative −sg − cc·ln(t/tr). -/
theorem gibbs_energy_difference_temperature_slope (t tr hh sg cc : ℝ) (ht : 0 < t) (htr : 0 < tr) (hhh : 0 < hh) (hsg : 0 < sg) :
    deriv (fun t ↦ hh - sg * t - cc * (t * log (t / tr) - t + tr)) t = (-sg) - cc * log (t / tr) := by
  have hder : HasDerivAt (fun t ↦ hh - sg * t - cc * (t * log (t / tr) - t + tr)) _ t :=
    (((hasDerivAt_id' _).const_mul sg).const_sub hh).fun_sub (((((hasDerivAt_id' _).fun_mul (((hasDerivAt_id' _).div_const tr).log (by positivity))).fun_sub (hasDerivAt_id' _)).add_const tr).const_mul cc)
  rw [hder.deriv]
  field_simp
  ring

end HfOnZirconiumDioxideSelfLimiting
